import Mathlib

/-!
# Onset of thermal and carrier oscillations in a silicon ring resonator

A laser drives an undercut silicon ring with linear absorption. Heating shifts the resonance to the red, free carriers shift it to the blue, and the cavity responds instantly. r < 1 is the carrier response time divided by the thermal one, and q is the thermal shift per absorbed power divided by the carrier shift per absorbed power (both as magnitudes), with r < q < 1/r.

The linearised model gives the lowest oscillation threshold 8(1 + r)/(3√3(1 − rq)). This is the carrier shift per absorbed power times the power absorbed on resonance, divided by the resonance's half width at half maximum. The squared angular frequency at onset, times both response times, is (q − r)/(1 − rq).

w stands for 1 − rq. tc is the carrier response time, Gk the carrier shift per absorbed power, Rk the thermal resistance and Ck the heat capacity. The thermal response time is Rk·Ck, and the thermal shift per absorbed power is g·Rk.
-/

open Real

namespace OnsetOfThermalAndCarrierOscillations

/-- At fixed q, the derivative of the scaled threshold with respect to the response-time ratio r, taken at r = 0, is 8(1 + q)/(3√3). -/
theorem deriv_threshold_time_ratio_at_zero (q : ℝ) (hq : 0 < q) (hne : 3 * √3 * (1 - 0 * q) ≠ 0) :
    deriv (fun r ↦ 8 * (1 + r) / (3 * √3 * (1 - r * q))) 0 = 8 * (1 + q) / (3 * √3) := by
  have hder : HasDerivAt (fun r ↦ 8 * (1 + r) / (3 * √3 * (1 - r * q))) _ 0 :=
    (((hasDerivAt_id' _).const_add 1).const_mul 8).fun_div ((((hasDerivAt_id' _).mul_const q).const_sub 1).const_mul (3 * √3)) (by positivity)
  rw [hder.deriv]
  field_simp
  ring

/-- At fixed q, the derivative of the scaled squared onset frequency with respect to the response-time ratio r, taken at r = 0, is q(q − 1/q). -/
theorem deriv_scaled_sq_frequency_time_ratio_at_zero (q : ℝ) (hq : 0 < q) (hne : 1 - 0 * q ≠ 0) :
    deriv (fun r ↦ (q - r) / (1 - r * q)) 0 = q * (q - 1 / q) := by
  have hder : HasDerivAt (fun r ↦ (q - r) / (1 - r * q)) _ 0 :=
    ((hasDerivAt_id' _).const_sub q).fun_div (((hasDerivAt_id' _).mul_const q).const_sub 1) (by positivity)
  rw [hder.deriv]
  field_simp
  ring

/-- At fixed r, the derivative of the scaled threshold with respect to the shift ratio q, taken at q = r, is the threshold value 8/(3√3(1 − r)) times r/(1 − r²). -/
theorem deriv_threshold_shift_ratio_at_lower_limit (r : ℝ) (hr : 0 < r) (hne : 3 * √3 * (1 - r * r) ≠ 0) (hne1 : 1 - r ^ 2 ≠ 0)
    (hne2 : 3 * √3 * (1 - r) ≠ 0) :
    deriv (fun q ↦ 8 * (1 + r) / (3 * √3 * (1 - r * q))) r = 8 / (3 * √3 * (1 - r)) * r / (1 - r ^ 2) := by
  have hder : HasDerivAt (fun q ↦ 8 * (1 + r) / (3 * √3 * (1 - r * q))) _ r :=
    (hasDerivAt_const _ (8 * (1 + r))).fun_div ((((hasDerivAt_id' _).const_mul r).const_sub 1).const_mul (3 * √3)) (by positivity)
  rw [hder.deriv]
  grind

/-- Written with w = 1 − rq in place of q, the scaled squared onset frequency is exactly (1 − r²)/(rw) − 1/r. -/
theorem scaled_sq_frequency_in_terms_of_w (r w : ℝ) (hr : 0 < r) (hw : 0 < w) (hne : 1 - r * ((1 - w) / r) ≠ 0) :
    ((1 - w) / r - r) / (1 - r * ((1 - w) / r)) = (1 - r ^ 2) / (r * w) - 1 / r := by
  grind

/-- Expressed through thermal resistance and heat capacity, the squared angular frequency at onset is (g/(Gk·Ck·tc) − 1/(Rk·Ck)²)/(1 − g·tc/(Gk·Ck)). The thermal resistance Rk enters this form only through the term 1/(Rk·Ck)². -/
theorem sq_onset_frequency_in_terms_of_thermal_resistance (tc g Gk Ck Rk : ℝ) (htc : 0 < tc) (hg : 0 < g) (hGk : 0 < Gk) (hCk : 0 < Ck)
    (hRk : 0 < Rk) (hne : 1 - tc / (Rk * Ck) * (g * Rk / Gk) ≠ 0)
    (hne1 : 1 - g * tc / (Gk * Ck) ≠ 0) :
    (g * Rk / Gk - tc / (Rk * Ck)) / (1 - tc / (Rk * Ck) * (g * Rk / Gk)) / (Rk * Ck * tc) = (g / (Gk * Ck * tc) - 1 / (Rk * Ck) ^ 2) / (1 - g * tc / (Gk * Ck)) := by
  field_simp

end OnsetOfThermalAndCarrierOscillations
